import Mathlib

/-!
# Crossover temperature for the thermal release of fluorine: dependence on pressure and entropy

A fluorine carrier decomposes, as in SF₆ → SF₄ + F₂. The gases are ideal, each at the same partial pressure p; condensed species have unit activity. The standard reaction enthalpy ΔH and entropy ΔS, at standard pressure p°, are independent of temperature. With Δn the increase in gas moles and R the gas constant, ΔG = ΔH − T(ΔS − Δn R ln(p/p°)).

The symbols are g = ΔH/R, v = ΔS/R, n = Δn and L = ln(p/p°). For g > 0 and v − nL > 0, decomposition is favourable (ΔG < 0) above the crossover temperature T* = g/(v − nL). With T₀ = ΔH/ΔS, the crossover at standard pressure, and x = nL/v, this reads T*/T₀ = 1/(1 − x). The theorems take these variables positive; L > 0 means p > p°.
-/

open Real

namespace CrossoverTemperatureForTheThermalRelease

/-- For x > 0 and x ≠ 1, the ratio T*/T₀ = 1/(1 − x) minus its second-order approximation 1 + x + x² equals x³/(1 − x). -/
theorem crossover_ratio_second_order_remainder (x : ℝ) (hx : 0 < x) (hne : 1 - x ≠ 0) :
    1 / (1 - x) - 1 - x - x ^ 2 = x ^ 3 / (1 - x) := by
  field_simp
  ring

/-- For positive n, L, g and v with v − nL ≠ 0, the derivative of T* = g/(v − nL) with respect to v = ΔS/R, at fixed g, n and L, is −(T*)²/g, that is −R(T*)²/ΔH. -/
theorem crossover_temperature_deriv_entropy (n L g v : ℝ) (hn : 0 < n) (hL : 0 < L) (hg : 0 < g) (hv : 0 < v) (hne : v - n * L ≠ 0) :
    deriv (fun v ↦ g / (v - n * L)) v = (-(g / (v - n * L)) ^ 2) / g := by
  have hder : HasDerivAt (fun v ↦ g / (v - n * L)) _ v :=
    (hasDerivAt_const _ g).fun_div ((hasDerivAt_id' _).sub_const (n * L)) hne
  rw [hder.deriv]
  field_simp
  ring

/-- For positive n, L, g and v with v − nL ≠ 0, the derivative of T* = g/(v − nL) with respect to L = ln(p/p°), at fixed g, v and n, is n(T*)²/g, that is Δn R(T*)²/ΔH. -/
theorem crossover_temperature_deriv_log_pressure (n L g v : ℝ) (hn : 0 < n) (hL : 0 < L) (hg : 0 < g) (hv : 0 < v) (hne : v - n * L ≠ 0) :
    deriv (fun L ↦ g / (v - n * L)) L = n * (g / (v - n * L)) ^ 2 / g := by
  have hder : HasDerivAt (fun L ↦ g / (v - n * L)) _ L :=
    (hasDerivAt_const _ g).fun_div (((hasDerivAt_id' _).const_mul n).const_sub v) hne
  rw [hder.deriv]
  field_simp
  ring

end CrossoverTemperatureForTheThermalRelease
